# Equal cavity levels for dipole couplings D and −D, and unequal resonant splittings for couplings d + m and d − m with 0 < m ≤ d

A molecule and its mirror image have the same energy levels in a single-mode cavity if they differ only in the sign of their dipole coupling. In a separate two-state model of resonant coupling, without counter-rotating terms or self-energy, enantiomers with coupling strengths d + m and d − m, where 0 < m ≤ d, have different level splittings, and the difference divided by the mean is 2m/d.

For polariton calculations with a finite matter basis and one truncated mode, the first statement means that energy levels cannot distinguish the enantiomers when only the sign of the dipole matrix changes.

One step is physical input: how the mirror image enters the matrices. If the basis states are inverted together with the molecule, the matrix of the matter Hamiltonian stays the same (weak forces neglected) and the matrix of the electric dipole changes sign, which gives the pair D, −D. A magnetic contribution keeps its sign under inversion. If the electric part d and the magnetic part m of the coupling are both real, the pair is d + m and −d + m, with magnitudes |d + m| and |d − m|. If d were real and m imaginary, the two magnitudes would be equal, so the second model assumes that both parts are real.

## The mode and the Hamiltonian

```lean
import Mathlib

open Matrix
open scoped Kronecker

namespace ChiralCavity

noncomputable section

variable {n : Type*} [Fintype n] [DecidableEq n]
```

The type `n` labels a finite basis of matter states. A matter operator is a complex matrix with rows and columns indexed by `n`.

```lean
/-- The photon annihilation operator on the lowest `K` Fock states. -/
def lower (K : ℕ) : Matrix (Fin K) (Fin K) ℂ :=
  Matrix.of fun i j => if (i : ℕ) + 1 = (j : ℕ) then ((Real.sqrt (j : ℕ) : ℝ) : ℂ) else 0
```

This is the annihilation operator, usually written a. The type `Fin K` contains the photon numbers 0, …, K − 1, and the matrix has the entries

a_ij = √j if i + 1 = j, and 0 otherwise.

```lean
/-- The photon number operator `a†a` of the truncated mode. -/
def number (K : ℕ) : Matrix (Fin K) (Fin K) ℂ := (lower K)ᴴ * lower K
```

The superscript `ᴴ` is the conjugate transpose, so `number K` is a†a. Its diagonal form is proved below.

```lean
/-- Photon parity: the Fock state with `i` photons is multiplied by `(-1)^i`. -/
def parity (K : ℕ) : Matrix (Fin K) (Fin K) ℂ :=
  Matrix.diagonal fun i => (-1 : ℂ) ^ (i : ℕ)
```

Photon parity, P for short, is the diagonal matrix with entries (−1)^i. It acts on the light only and should not be confused with spatial inversion of the molecule.

```lean
/-- Photon parity acting on the joint space of matter and light. -/
def jointParity (n : Type*) [DecidableEq n] (K : ℕ) :
    Matrix (n × Fin K) (n × Fin K) ℂ :=
  (1 : Matrix n n ℂ) ⊗ₖ parity K
```

The symbol `⊗ₖ` is the Kronecker product, and a pair in `n × Fin K` labels a joint state of matter and light. The matrix defined here is Q = 1 ⊗ P.

```lean
/-- The cavity Hamiltonian with matter part `Hm`, dipole coupling `D`, photon energy `w`
and dipole self-energy `c D²`. -/
def hamiltonian (K : ℕ) (Hm D : Matrix n n ℂ) (w c : ℝ) :
    Matrix (n × Fin K) (n × Fin K) ℂ :=
  Hm ⊗ₖ (1 : Matrix (Fin K) (Fin K) ℂ) + (w : ℂ) • ((1 : Matrix n n ℂ) ⊗ₖ number K)
    + D ⊗ₖ (lower K + (lower K)ᴴ) + (c : ℂ) • ((D * D) ⊗ₖ (1 : Matrix (Fin K) (Fin K) ℂ))
```

In ordinary notation,

H(D) = Hm ⊗ 1 + w 1 ⊗ a†a + D ⊗ (a + a†) + c D² ⊗ 1.

Here Hm is the matter Hamiltonian and w the photon energy, with the zero-point energy left out. D is the dipole component along the field, with the coupling strength absorbed. The real constant c sets the size of the dipole self-energy, the quadratic term that accompanies the linear coupling in the length gauge, where c = 1/w.

## Photon parity reverses the dipole coupling

```lean
/-- In the truncated mode `a†a` is diagonal and counts the photons. -/
theorem number_eq (K : ℕ) :
    number K = Matrix.diagonal fun i : Fin K => ((i : ℕ) : ℂ) := by
  ext i j
  rw [number, Matrix.mul_apply]
  rcases i with ⟨i, hi⟩
  cases i with
  | zero => simp [lower, Matrix.diagonal_apply]
  | succ i =>
    -- only the state with one photon fewer contributes
    rw [Finset.sum_eq_single (⟨i, by omega⟩ : Fin K)]
    · by_cases h : i + 1 = (j : ℕ)
      · have hj : j = ⟨i + 1, hi⟩ := Fin.ext h.symm
        subst hj
        have hs : ((Real.sqrt ((i + 1 : ℕ) : ℝ) : ℝ) : ℂ) *
            ((Real.sqrt ((i + 1 : ℕ) : ℝ) : ℝ) : ℂ) = ((i + 1 : ℕ) : ℂ) := by
          rw [← Complex.ofReal_mul, Real.mul_self_sqrt (Nat.cast_nonneg _),
            Complex.ofReal_natCast]
        simpa [lower, Matrix.conjTranspose_apply] using hs
      · have hj : (⟨i + 1, hi⟩ : Fin K) ≠ j := fun e => h (congrArg Fin.val e)
        rw [Matrix.diagonal_apply_ne _ hj]
        simp [lower, h]
    · intro k _ hk
      have hk' : ¬ ((k : ℕ) + 1 = i + 1) := fun e => hk (Fin.ext (by simpa using e))
      simp only [Matrix.conjTranspose_apply, lower, Matrix.of_apply, if_neg hk', star_zero,
        zero_mul]
    · intro h
      exact absurd (Finset.mem_univ _) h
```

In a Lean theorem, the statement follows the colon and the proof follows `:=`. This one says that a†a is diagonal with entries 0, 1, 2, …, so P really is (−1) to the power of the photon number. By hand,

(a†a)_ij = Σ_k a_ki a_kj,

since the entries of a are real. The factor a_ki requires k = i − 1, so row 0 vanishes. For i ≥ 1 the factor a_kj then requires j = i, and the remaining entry is √i · √i = i. Lean separates the same two cases, with `Finset.sum_eq_single` keeping the one surviving term.

```lean
/-- Applying photon parity twice does nothing. -/
theorem parity_sq (K : ℕ) : parity K * parity K = 1 := by
  rw [parity, Matrix.diagonal_mul_diagonal, ← Matrix.diagonal_one]
  congr 1
  funext i
  show (-1 : ℂ) ^ (i : ℕ) * (-1) ^ (i : ℕ) = 1
  rw [← mul_pow]
  norm_num
```

Each diagonal entry of P² is (−1)^i (−1)^i = 1, hence P² = 1.

```lean
/-- Photon parity reverses the sign of the annihilation operator. -/
theorem parity_lower (K : ℕ) : parity K * lower K * parity K = -lower K := by
  ext i j
  rw [parity, Matrix.mul_diagonal, Matrix.diagonal_mul, Matrix.neg_apply]
  by_cases h : (i : ℕ) + 1 = (j : ℕ)
  · have hp : (-1 : ℂ) ^ (i : ℕ) * (-1) ^ (j : ℕ) = -1 := by
      rw [← h, pow_succ, ← mul_assoc, ← mul_pow]
      norm_num
    simp only [lower, Matrix.of_apply, if_pos h]
    linear_combination ((Real.sqrt (j : ℕ) : ℝ) : ℂ) * hp
  · simp [lower, h]
```

The claim is PaP = −a. Entry by entry,

(PaP)_ij = (−1)^i a_ij (−1)^j.

Where a_ij can be nonzero, j = i + 1, and the signs multiply to (−1)^(2i+1) = −1. Elsewhere both sides are zero. The `by_cases` line makes this distinction.

```lean
/-- Conjugation by photon parity turns the cavity Hamiltonian with dipole coupling `D`
into the one with `-D`. -/
theorem parity_conj (K : ℕ) (Hm D : Matrix n n ℂ) (w c : ℝ) :
    jointParity n K * hamiltonian K Hm D w c * jointParity n K
      = hamiltonian K Hm (-D) w c := by
  have hP : (parity K)ᴴ = parity K := by
    rw [parity, Matrix.diagonal_conjTranspose]
    congr 1
    funext i
    simp
  have hr : parity K * (lower K)ᴴ * parity K = -(lower K)ᴴ := by
    have h := congrArg Matrix.conjTranspose (parity_lower K)
    rw [Matrix.conjTranspose_mul, Matrix.conjTranspose_mul, hP, Matrix.conjTranspose_neg,
      ← mul_assoc] at h
    exact h
  -- the two signs cancel in the photon number
  have hN : parity K * number K * parity K = number K := by
    calc parity K * number K * parity K
        = parity K * (lower K)ᴴ * (parity K * parity K) * lower K * parity K := by
          rw [parity_sq, mul_one, number]
          simp only [mul_assoc]
      _ = (parity K * (lower K)ᴴ * parity K) * (parity K * lower K * parity K) := by
          simp only [mul_assoc]
      _ = number K := by rw [hr, parity_lower, neg_mul_neg, number]
  have hlift : ∀ (A : Matrix n n ℂ) (B : Matrix (Fin K) (Fin K) ℂ),
      jointParity n K * (A ⊗ₖ B) * jointParity n K = A ⊗ₖ (parity K * B * parity K) := by
    intro A B
    rw [jointParity, ← Matrix.mul_kronecker_mul, ← Matrix.mul_kronecker_mul, one_mul, mul_one]
  have hx : D ⊗ₖ (-lower K + -(lower K)ᴴ) = (-D) ⊗ₖ (lower K + (lower K)ᴴ) := by
    ext i j
    simp only [Matrix.kroneckerMap_apply, Matrix.add_apply, Matrix.neg_apply]
    ring
  simp only [hamiltonian, mul_add, add_mul, Matrix.mul_smul, Matrix.smul_mul, hlift,
    mul_one, parity_sq, hN, parity_lower, hr, hx, neg_mul_neg]
```

This is the central identity:

Q H(D) Q = H(−D).

P is real and diagonal, so taking the adjoint of PaP = −a gives Pa†P = −a†, which is `hr`. Inserting P² = 1 gives `hN`:

P a†a P = (Pa†P)(PaP) = (−a†)(−a) = a†a.

The rule `hlift` carries this to the joint space:

Q (A ⊗ B) Q = A ⊗ PBP.

The matter term and the photon energy are therefore unchanged. The coupling becomes −D ⊗ (a + a†), where `hx` attaches the minus sign to D. The self-energy is the same for both because (−D)² = D². The last `simp only` applies these facts term by term.

```lean
/-- For Hermitian matter operators the cavity Hamiltonian is Hermitian. -/
theorem hamiltonian_isHermitian (K : ℕ) {Hm D : Matrix n n ℂ} (w c : ℝ)
    (hH : Hm.IsHermitian) (hD : D.IsHermitian) : (hamiltonian K Hm D w c).IsHermitian := by
  unfold Matrix.IsHermitian
  simp only [hamiltonian, number, Matrix.conjTranspose_add, Matrix.conjTranspose_smul,
    Matrix.conjTranspose_kronecker, Matrix.conjTranspose_mul,
    Matrix.conjTranspose_conjTranspose, Matrix.conjTranspose_one, hH.eq, hD.eq,
    Complex.star_def, Complex.conj_ofReal]
  rw [add_comm (lower K)ᴴ (lower K)]
```

The hypotheses `hH` and `hD` say that Hm and D are Hermitian, and the conclusion is that H(D) is Hermitian too. The adjoint of A ⊗ B is A† ⊗ B†, both a†a and a + a† are self-adjoint, D² is Hermitian because D is, and w and c are real.

```lean
/-- The cavity Hamiltonians with dipole couplings `D` and `-D` have the same characteristic
polynomial, hence the same levels with the same multiplicities. -/
theorem enantiomers_same_spectrum (K : ℕ) (Hm D : Matrix n n ℂ) (w c : ℝ) :
    (hamiltonian K Hm (-D) w c).charpoly = (hamiltonian K Hm D w c).charpoly := by
  have hQ : jointParity n K * jointParity n K = 1 := by
    rw [jointParity, ← Matrix.mul_kronecker_mul, one_mul, parity_sq, Matrix.one_kronecker_one]
  rw [← parity_conj K Hm D w c, Matrix.charpoly_mul_comm, ← mul_assoc, hQ, one_mul]
```

The characteristic polynomial, `charpoly`, is det(x·1 − H). Since Q² = 1,

det(x·1 − QHQ) = det(Q(x·1 − H)Q) = det(x·1 − H) det(Q)² = det(x·1 − H).

Lean reaches the same end by a cyclic exchange: the product of QH and Q has the same characteristic polynomial as the product of Q and QH, which is H.

The eigenvalues of H(D) and H(−D) thus agree with their algebraic multiplicities. This holds for arbitrary complex matrices Hm and D. When they are Hermitian, the eigenvalues are real energies and the multiplicities are degeneracies.

## Two resonant states with unequal couplings

```lean
/-- The energy levels of a real two-state Hamiltonian: the numbers `μ` for which
`A v = μ v` has a nonzero solution. -/
def levels (A : Matrix (Fin 2) (Fin 2) ℝ) : Set ℝ :=
  {μ | ∃ v : Fin 2 → ℝ, v ≠ 0 ∧ A *ᵥ v = μ • v}
```

For a real 2×2 matrix A, a level is a real number μ for which Av = μv has a solution v ≠ 0. The symbol `*ᵥ` applies a matrix to a vector. A set of levels records values but no multiplicities.

```lean
/-- `s` is the splitting of a two-state Hamiltonian: its levels are `x` and `x + s`
for some `x`, with `s ≥ 0`. -/
def IsSplitting (A : Matrix (Fin 2) (Fin 2) ℝ) (s : ℝ) : Prop :=
  0 ≤ s ∧ ∃ x, levels A = {x, x + s}
```

A splitting is a number s ≥ 0 such that the levels are exactly x and x + s for some x. Degenerate levels have s = 0.

```lean
/-- Two resonant states of energy `E`, one with the molecule excited and one with a photon,
coupled with strength `g`. -/
def resonantBlock (E g : ℝ) : Matrix (Fin 2) (Fin 2) ℝ := !![E, g; g, E]
```

The matrix has rows (E, g) and (g, E): an excited molecule without a photon and a ground-state molecule with one photon, both at energy E, coupled by a real g. This small model is set up separately and is not derived from H(D). It has no counter-rotating terms and no self-energy.

```lean
/-- The levels of the resonant model are `E - g` and `E + g`. -/
theorem levels_resonantBlock (E g : ℝ) : levels (resonantBlock E g) = {E - g, E + g} := by
  ext μ
  constructor
  · rintro ⟨v, hv, h⟩
    have h0 : E * v 0 + g * v 1 = μ * v 0 := by
      simpa [resonantBlock, Matrix.mulVec, dotProduct, Fin.sum_univ_two] using congrFun h 0
    have h1 : g * v 0 + E * v 1 = μ * v 1 := by
      simpa [resonantBlock, Matrix.mulVec, dotProduct, Fin.sum_univ_two] using congrFun h 1
    by_contra hn
    simp only [Set.mem_insert_iff, Set.mem_singleton_iff, not_or] at hn
    -- away from the two roots the secular equation forces v = 0
    have hp : (μ - (E - g)) * (μ - (E + g)) ≠ 0 :=
      mul_ne_zero (sub_ne_zero.2 hn.1) (sub_ne_zero.2 hn.2)
    have e0 : (μ - (E - g)) * (μ - (E + g)) * v 0 = 0 := by
      linear_combination (-(μ - E)) * h0 - g * h1
    have e1 : (μ - (E - g)) * (μ - (E + g)) * v 1 = 0 := by
      linear_combination (-(μ - E)) * h1 - g * h0
    apply hv
    funext i
    fin_cases i
    · exact (mul_eq_zero.1 e0).resolve_left hp
    · exact (mul_eq_zero.1 e1).resolve_left hp
  · rintro (rfl | rfl)
    · refine ⟨![1, -1], fun h => by simpa using congrFun h 0, ?_⟩
      funext i
      fin_cases i <;>
        simp [resonantBlock, Matrix.mulVec, dotProduct, Fin.sum_univ_two] <;> ring
    · refine ⟨![1, 1], fun h => by simpa using congrFun h 0, ?_⟩
      funext i
      fin_cases i <;>
        simp [resonantBlock, Matrix.mulVec, dotProduct, Fin.sum_univ_two, add_comm]
```

The levels are E − g and E + g. The eigenvalue equation reads

(μ − E) v₀ = g v₁,
(μ − E) v₁ = g v₀.

Multiplying the first line by μ − E and using the second gives

(μ − E + g)(μ − E − g) v₀ = 0,

and the same holds for v₁. As v is not zero, one of the brackets must vanish. In Lean these two equations are `e0` and `e1`, obtained by `linear_combination`.

Conversely, (1, −1) belongs to E − g and (1, 1) to E + g. The normalised states are these vectors divided by √2.

```lean
/-- The splitting of the resonant model is twice the magnitude of the coupling. -/
theorem isSplitting_iff (E g s : ℝ) : IsSplitting (resonantBlock E g) s ↔ s = 2 * |g| := by
  constructor
  · rintro ⟨hs, x, h⟩
    rw [levels_resonantBlock] at h
    have h1 : E - g ∈ ({x, x + s} : Set ℝ) := by rw [← h]; exact Or.inl rfl
    have h2 : E + g ∈ ({x, x + s} : Set ℝ) := by rw [← h]; exact Or.inr rfl
    have h3 : x ∈ ({E - g, E + g} : Set ℝ) := by rw [h]; exact Or.inl rfl
    have h4 : x + s ∈ ({E - g, E + g} : Set ℝ) := by rw [h]; exact Or.inr rfl
    simp only [Set.mem_insert_iff, Set.mem_singleton_iff] at h1 h2 h3 h4
    rcases abs_cases g with ⟨ha, hg⟩ | ⟨ha, hg⟩ <;> rw [ha] <;>
      rcases h1 with h1 | h1 <;> rcases h2 with h2 | h2 <;>
      rcases h3 with h3 | h3 <;> rcases h4 with h4 | h4 <;> linarith
  · rintro rfl
    refine ⟨by positivity, E - |g|, ?_⟩
    rw [levels_resonantBlock]
    rcases abs_cases g with ⟨h, _⟩ | ⟨h, _⟩
    · rw [h, show E - g + 2 * g = E + g by ring]
    · rw [h, show E - -g + 2 * -g = E - g by ring, sub_neg_eq_add, Set.pair_comm]
```

The arrow `↔` means "if and only if": s is a splitting of the resonant model exactly when s = 2|g|. The lower level is E − |g| and the upper one E + |g|, and s is their distance. Lean compares the sets {x, x + s} and {E − g, E + g} for each sign of g and leaves the arithmetic to `linarith`.

Reversing the sign of g changes nothing here, so the enantiomers must differ in the magnitude of their coupling to show different splittings.

```lean
/-- If two enantiomers in the resonant model have couplings `d + m` and `d - m`, where `0 < m ≤ d`,
the difference of their splittings divided by the mean is `2m/d`. -/
theorem splitting_dissymmetry {E d m s₁ s₂ : ℝ} (hm : 0 < m) (hmd : m ≤ d)
    (h₁ : IsSplitting (resonantBlock E (d + m)) s₁)
    (h₂ : IsSplitting (resonantBlock E (d - m)) s₂) :
    (s₁ - s₂) / ((s₁ + s₂) / 2) = 2 * m / d := by
  have hd : 0 < d := lt_of_lt_of_le hm hmd
  rw [isSplitting_iff, abs_of_pos (by linarith)] at h₁
  rw [isSplitting_iff, abs_of_nonneg (by linarith)] at h₂
  rw [show s₁ - s₂ = 4 * m by linarith, show (s₁ + s₂) / 2 = 2 * d by linarith,
    div_eq_div_iff (by positivity) hd.ne']
  ring
```

Let s₁ and s₂ be the splittings for couplings d + m and d − m. Since 0 < m ≤ d, neither coupling is negative, and

s₁ = 2(d + m), s₂ = 2(d − m),
s₁ − s₂ = 4m, (s₁ + s₂)/2 = 2d.

The quotient is 2m/d. At m = d the second splitting closes and the quotient is 2. The proof removes the absolute values with `abs_of_pos` and `abs_of_nonneg`, then does this arithmetic.

The word "dissymmetry" in the theorem's name refers to the splittings of two enantiomers. The textbook dissymmetry factor compares how one molecule absorbs left and right circularly polarised light.

```lean
/-- If two enantiomers in the resonant model have couplings `d + m` and `d - m`, where `0 < d ≤ m`,
the difference of their splittings divided by the mean is `2d/m`. -/
theorem splitting_dissymmetry_of_le {E d m s₁ s₂ : ℝ} (hd : 0 < d) (hdm : d ≤ m)
    (h₁ : IsSplitting (resonantBlock E (d + m)) s₁)
    (h₂ : IsSplitting (resonantBlock E (d - m)) s₂) :
    (s₁ - s₂) / ((s₁ + s₂) / 2) = 2 * d / m := by
  have hm : 0 < m := lt_of_lt_of_le hd hdm
  rw [isSplitting_iff, abs_of_pos (by linarith)] at h₁
  rw [isSplitting_iff, abs_of_nonpos (by linarith)] at h₂
  rw [show s₁ - s₂ = 4 * d by linarith, show (s₁ + s₂) / 2 = 2 * m by linarith,
    div_eq_div_iff (by positivity) hm.ne']
  ring

end

end ChiralCavity
```

If 0 < d ≤ m, the second coupling is zero or negative and its magnitude is m − d. Then

s₁ − s₂ = 4d, (s₁ + s₂)/2 = 2m,

and the quotient is 2d/m.

Positivity of d and m alone is therefore not enough for the formula 2m/d. Take d = 1 and m = 3: the couplings are 4 and −2, the splittings 8 and 4, and their difference over their mean is 4/6 = 2/3, whereas 2m/d would be 6.

```lean
#print axioms ChiralCavity.enantiomers_same_spectrum
#print axioms ChiralCavity.levels_resonantBlock
#print axioms ChiralCavity.splitting_dissymmetry
#print axioms ChiralCavity.splitting_dissymmetry_of_le
```

```
'ChiralCavity.enantiomers_same_spectrum' depends on axioms: [propext, Classical.choice, Quot.sound]
'ChiralCavity.levels_resonantBlock' depends on axioms: [propext, Classical.choice, Quot.sound]
'ChiralCavity.splitting_dissymmetry' depends on axioms: [propext, Classical.choice, Quot.sound]
'ChiralCavity.splitting_dissymmetry_of_le' depends on axioms: [propext, Classical.choice, Quot.sound]
```
